import Mathlib

/-!
# Spin–orbit constant of a diatomic term: the ³Φ constant and steps toward the 2pπ overlap

In first order, spin–orbit coupling shifts the components of a diatomic term by AΛΣ (Λ, Σ: axial orbital and spin angular momenta in units of ħ). In the ³Φ term of the single configuration πδ, the state with Σ equal to the total spin S is shifted by ap/2 + ad. Here ap and ad are the spin–orbit constants of the π and δ orbitals, and LSphi is ΛS.

For a π orbital built from two identical hydrogen-like 2p functions, the constant in the one-centre approximation depends on their overlap. This is computed in spheroidal coordinates mu = (ra + rb)/Rs and nu = (ra − rb)/Rs, where ra and rb are the electron's distances from the fixed nuclei and Rs is the internuclear distance. Integrating over the azimuth and nu leaves a polynomial in mu times an exponential; t is mu − 1.
-/

open Real

namespace SpinOrbitConstantOfADiatomic

/-- For the ³Φ term of πδ, dividing the shift ap/2 + ad by ΛS = (1 + 2)(1/2 + 1/2) gives the spin–orbit constant (ap + 2 ad)/6. -/
theorem triplet_phi_spin_orbit_constant (ap ad LSphi : ℝ) (hap : 0 < ap) (had : 0 < ad)
    (eLSphi : LSphi = (1 + 2) * (1 / 2 + 1 / 2)) :
    (ap / 2 + ad) / LSphi = (ap + 2 * ad) / 6 := by
  subst eLSphi
  ring

/-- For positive mu and nu, the electron's squared distance from the axis, written as ra² minus the square of its axial coordinate (ra² − rb² + Rs²)/(2 Rs) measured from the first nucleus, equals (Rs/2)²(mu² − 1)(1 − nu²). -/
theorem squared_distance_from_axis_in_spheroidal_coordinates (mu nu Rs ra rb : ℝ) (hmu : 0 < mu) (hnu : 0 < nu) (hRs : 0 < Rs)
    (era : ra = Rs * (mu + nu) / 2) (erb : rb = Rs * (mu - nu) / 2) :
    ra ^ 2 - ((ra ^ 2 - rb ^ 2 + Rs ^ 2) / (2 * Rs)) ^ 2 = (Rs / 2) ^ 2 * (mu ^ 2 - 1) * (1 - nu ^ 2) := by
  subst erb era
  field_simp
  ring

/-- For positive mu and nu, ra·rb/Rs times the Jacobian determinant of (ra, rb) with respect to (nu, mu) equals (Rs/2)³(mu² − nu²), the factor in the spheroidal volume element. -/
theorem volume_element_factor_in_spheroidal_coordinates (mu nu Rs ra rb : ℝ) (hmu : 0 < mu) (hnu : 0 < nu) (hRs : 0 < Rs)
    (era : ra = Rs * (mu + nu) / 2) (erb : rb = Rs * (mu - nu) / 2) :
    ra * rb / Rs * (deriv (fun nu ↦ Rs * (mu + nu) / 2) nu * deriv (fun mu ↦ Rs * (mu - nu) / 2) mu - deriv (fun mu ↦ Rs * (mu + nu) / 2) mu * deriv (fun nu ↦ Rs * (mu - nu) / 2) nu) = (Rs / 2) ^ 3 * (mu ^ 2 - nu ^ 2) := by
  subst erb era
  have hder1 : HasDerivAt (fun nu ↦ Rs * (mu + nu) / 2) _ nu :=
    (((hasDerivAt_id' _).const_add mu).const_mul Rs).div_const 2
  have hder2 : HasDerivAt (fun mu ↦ Rs * (mu - nu) / 2) _ mu :=
    (((hasDerivAt_id' _).sub_const nu).const_mul Rs).div_const 2
  have hder3 : HasDerivAt (fun mu ↦ Rs * (mu + nu) / 2) _ mu :=
    (((hasDerivAt_id' _).add_const nu).const_mul Rs).div_const 2
  have hder4 : HasDerivAt (fun nu ↦ Rs * (mu - nu) / 2) _ nu :=
    (((hasDerivAt_id' _).const_sub mu).const_mul Rs).div_const 2
  rw [hder1.deriv, hder2.deriv, hder3.deriv, hder4.deriv]
  field_simp
  ring

/-- With mu = 1 + t and t > 0, the polynomial (mu² − 1)(4 mu²/3 − 4/15) in the overlap integrand equals 32t/15 + 32t²/5 + 16t³/3 + 4t⁴/3. -/
theorem overlap_polynomial_in_shifted_variable (t : ℝ) (ht : 0 < t) :
    ((1 + t) ^ 2 - 1) * (4 * (1 + t) ^ 2 / 3 - 4 / 15) = 32 * t / 15 + 32 * t ^ 2 / 5 + 16 * t ^ 3 / 3 + 4 * t ^ 4 / 3 := by
  ring

end SpinOrbitConstantOfADiatomic
